import Mathlib

/-!
# Dopant migration from a delta layer: flight durations, flight counts and the mobile fraction

Dopant atoms start on substitutional sites in one plane of an infinite, homogeneous crystal. Independently, each becomes mobile at constant rate gs, diffuses with coefficient dₘ, and returns to a site at constant rate rs. One mobile stay is a flight. Each atom has a random clock of rate gs whose ticks mobilise it if it is at rest. After anneal time ts, the number of ticks is Poisson distributed with mean th = gs·ts.

The time spent mobile is tau. A completed flight has duration density rs·exp(−rs·tau) and displacement density exp(−|x|/Ls)/(2·Ls), where Ls = √(dₘ/rs) is the migration length. The positive distance from the starting plane is xs. For instantaneous flights, the profile per unit dose has the Fourier transform exp(−th·k²·Ls²/(1 + k²·Ls²)) at wave number k, and kap = k·Ls·√th is the scaled wave number.
-/

open Real

namespace DopantMigrationFromADeltaLayer

/-- The negative derivative with respect to tau of (1 − tau/ts)·exp(−rs·tau), which for tau < ts is the probability that an atom with exactly one tick has been mobile for longer than tau, equals (1 + rs·(ts − tau))·exp(−rs·tau)/ts. -/
theorem one_tick_mobile_time_density (ts tau rs : ℝ) (hts : 0 < ts) (htau : 0 < tau) (hrs : 0 < rs) :
    -deriv (fun tau ↦ (1 - tau / ts) * exp ((-rs) * tau)) tau = (1 + rs * (ts - tau)) * exp ((-rs) * tau) / ts := by
  have hder : HasDerivAt (fun tau ↦ (1 - tau / ts) * exp ((-rs) * tau)) _ tau :=
    (((hasDerivAt_id' _).div_const ts).const_sub 1).fun_mul ((hasDerivAt_id' _).const_mul (-rs)).exp
  rw [hder.deriv]
  field_simp
  ring

/-- The one-tick density of the time spent mobile, in its form for tau < ts, minus the duration density of a completed flight equals (1 − rs·tau)·exp(−rs·tau)/ts. -/
theorem one_tick_minus_completed_flight_duration_density (ts tau rs : ℝ) (hts : 0 < ts) (htau : 0 < tau) (hrs : 0 < rs) :
    (1 + rs * (ts - tau)) * exp ((-rs) * tau) / ts - rs * exp ((-rs) * tau) = (1 - rs * tau) * exp ((-rs) * tau) / ts := by
  field_simp
  ring

/-- The differences exp(−th) − (1 − th), th − th·exp(−th) and 1 − (1 + th)·exp(−th) between the Poisson weights for zero, one, and two or more ticks and their first-order values add up to 2·th·(1 − exp(−th)). -/
theorem sum_of_poisson_weight_changes (th : ℝ) (hth : 0 < th) :
    exp (-th) - 1 + th + th * (1 - exp (-th)) + (1 - (1 + th) * exp (-th)) = 2 * th * (1 - exp (-th)) := by
  ring

/-- The mobile fraction f = gs/(gs + rs)·(1 − exp(−(gs + rs)·ts)) satisfies the rate equation df/d(ts) = gs − (gs + rs)·f. -/
theorem mobile_fraction_satisfies_rate_equation (ts gs rs : ℝ) (hts : 0 < ts) (hgs : 0 < gs) (hrs : 0 < rs) :
    deriv (fun ts ↦ gs / (gs + rs) * (1 - exp ((-(gs + rs)) * ts))) ts = gs - (gs + rs) * gs / (gs + rs) * (1 - exp ((-(gs + rs)) * ts)) := by
  have hder : HasDerivAt (fun ts ↦ gs / (gs + rs) * (1 - exp ((-(gs + rs)) * ts))) _ ts :=
    (((hasDerivAt_id' _).const_mul (-(gs + rs))).exp.const_sub 1).const_mul (gs / (gs + rs))
  rw [hder.deriv]
  field_simp
  ring

/-- At distance xs, the two-flight density (1 + xs/Ls)·exp(−xs/Ls)/(4·Ls) with relative Poisson weight th²/2, divided by the one-flight density exp(−xs/Ls)/(2·Ls) with relative weight th, equals th·(1 + xs/Ls)/4. -/
theorem two_flight_to_one_flight_ratio (xs Ls th : ℝ) (hxs : 0 < xs) (hLs : 0 < Ls) (hth : 0 < th) :
    th ^ 2 / 2 * (1 + xs / Ls) * exp ((-xs) / Ls) / (4 * Ls) / (th * exp ((-xs) / Ls) / (2 * Ls)) = th * (1 + xs / Ls) / 4 := by
  field_simp

/-- At k = kap/(Ls·√th), the exponent −th·k²·Ls²/(1 + k²·Ls²) in the Fourier transform of the profile for instantaneous flights equals −kap²/(1 + kap²/th). -/
theorem fourier_exponent_in_scaled_wave_number (Ls th kap : ℝ) (hLs : 0 < Ls) (hth : 0 < th) (hkap : 0 < kap) :
    (-th) * (kap / (Ls * √th)) ^ 2 * Ls ^ 2 / (1 + (kap / (Ls * √th)) ^ 2 * Ls ^ 2) = (-kap ^ 2) / (1 + kap ^ 2 / th) := by
  grind

end DopantMigrationFromADeltaLayer
